import Mathlib

/-!
# Double-well parameters of ammonia inversion from short-time propagator ratios

Ammonia inversion is modelled by a constant effective mass in V(z) = Aq·z⁴ − Bq·z² + Uq, with z the nitrogen's signed distance from the hydrogen plane, barrier Uq and minima ±aq. The propagator over a short time t for a step of length dd centred on cc, divided by that centred on 0, is exp(ℓ + iφ). As premises, through order t², y = ħφ/(t·cc²) = Bq − Aq·q and ℓ = t²·Aq·cc²/mass, where q = cc² + dd²/2. Two readings have y = ya, yb and q = qa, qb. Ainv, Binv, minv are the inferred Aq, Bq and mass. In minv, cc and ell are the second reading's centre and ℓ. Changes in ya, yb, ell are ea, eb, el. Vend is the mean of V at the step's two end points.
-/

open Real

namespace DoubleWellParametersOfAmmoniaInversion

/-- The double well Uq(z²/aq² − 1)² expands to a quartic with z⁴ coefficient Uq/aq⁴, z² coefficient −2Uq/aq² and constant term Uq. -/
theorem double_well_expands_to_quartic (z Uq aq : ℝ) (hz : 0 < z) (hUq : 0 < Uq) (haq : 0 < aq) :
    Uq * (z ^ 2 / aq ^ 2 - 1) ^ 2 = Uq / aq ^ 4 * z ^ 4 - 2 * Uq / aq ^ 2 * z ^ 2 + Uq := by
  ring

/-- For qa ≠ qb, the coefficients Ainv = (ya − yb)/(qb − qa) and Binv = (qb·ya − qa·yb)/(qb − qa) satisfy the first reading's phase equation, Binv − Ainv·qa = ya. -/
theorem inferred_coefficients_satisfy_first_phase_equation (ya yb qa qb Ainv Binv : ℝ) (hya : 0 < ya) (hyb : 0 < yb) (hqa : 0 < qa) (hqb : 0 < qb)
    (hne : qb - qa ≠ 0) (eAinv : Ainv = (ya - yb) / (qb - qa))
    (eBinv : Binv = (qb * ya - qa * yb) / (qb - qa)) :
    Binv - Ainv * qa = ya := by
  subst eBinv eAinv
  field_simp
  ring

/-- For qa ≠ qb, the same coefficients Ainv and Binv satisfy the second reading's phase equation, Binv − Ainv·qb = yb. -/
theorem inferred_coefficients_satisfy_second_phase_equation (ya yb qa qb Ainv Binv : ℝ) (hya : 0 < ya) (hyb : 0 < yb) (hqa : 0 < qa) (hqb : 0 < qb)
    (hne : qb - qa ≠ 0) (eAinv : Ainv = (ya - yb) / (qb - qa))
    (eBinv : Binv = (qb * ya - qa * yb) / (qb - qa)) :
    Binv - Ainv * qb = yb := by
  subst eBinv eAinv
  field_simp
  ring

/-- The end-point mean of the potential for the step centred on the barrier top, minus that for the step of equal length centred on cc, equals cc²(Bq − Aq(cc² + 3dd²/2)). -/
theorem end_point_mean_potential_difference (cc dd Aq Bq Uq Vend : ℝ) (hcc : 0 < cc) (hdd : 0 < dd) (hAq : 0 < Aq) (hBq : 0 < Bq)
    (hUq : 0 < Uq)
    (eVend : Vend = (Aq * (cc + dd / 2) ^ 4 - Bq * (cc + dd / 2) ^ 2 + Uq + (Aq * (cc - dd / 2) ^ 4 - Bq * (cc - dd / 2) ^ 2 + Uq)) / 2) :
    -(Vend - (Aq * (0 + dd / 2) ^ 4 - Bq * (0 + dd / 2) ^ 2 + Uq + (Aq * (0 - dd / 2) ^ 4 - Bq * (0 - dd / 2) ^ 2 + Uq)) / 2) = cc ^ 2 * (Bq - Aq * (cc ^ 2 + 3 * dd ^ 2 / 2)) := by
  subst eVend
  ring

/-- For changes ea, eb, el in ya, yb, ell, the first-order relative change of the inferred mass minv = t²·Ainv·cc²/ell, with Ainv = (ya − yb)/(qb − qa), is (ea − eb)/(Ainv(qb − qa)) − el/ell. -/
theorem first_order_relative_change_of_inferred_mass (cc t ya yb qa qb ell ea eb el Ainv minv : ℝ) (hcc : 0 < cc) (ht : 0 < t) (hya : 0 < ya)
    (hyb : 0 < yb) (hqa : 0 < qa) (hqb : 0 < qb) (hell : 0 < ell) (hea : 0 < ea)
    (heb : 0 < eb) (hel : 0 < el) (hne : qb - qa ≠ 0) (hne1 : minv ≠ 0)
    (hne2 : Ainv * (qb - qa) ≠ 0) (eAinv : Ainv = (ya - yb) / (qb - qa))
    (eminv : minv = t ^ 2 * Ainv * cc ^ 2 / ell) :
    (ea * deriv (fun ya ↦ t ^ 2 * ((ya - yb) / (qb - qa)) * cc ^ 2 / ell) ya + eb * deriv (fun yb ↦ t ^ 2 * ((ya - yb) / (qb - qa)) * cc ^ 2 / ell) yb + el * deriv (fun ell ↦ t ^ 2 * ((ya - yb) / (qb - qa)) * cc ^ 2 / ell) ell) / minv = (ea - eb) / (Ainv * (qb - qa)) - el / ell := by
  subst eminv eAinv
  have hder1 : HasDerivAt (fun ya ↦ t ^ 2 * ((ya - yb) / (qb - qa)) * cc ^ 2 / ell) _ ya :=
    (((((hasDerivAt_id' _).sub_const yb).div_const (qb - qa)).const_mul (t ^ 2)).mul_const (cc ^ 2)).div_const ell
  have hder2 : HasDerivAt (fun yb ↦ t ^ 2 * ((ya - yb) / (qb - qa)) * cc ^ 2 / ell) _ yb :=
    (((((hasDerivAt_id' _).const_sub ya).div_const (qb - qa)).const_mul (t ^ 2)).mul_const (cc ^ 2)).div_const ell
  have hder3 : HasDerivAt (fun ell ↦ t ^ 2 * ((ya - yb) / (qb - qa)) * cc ^ 2 / ell) _ ell :=
    (hasDerivAt_const _ (t ^ 2 * ((ya - yb) / (qb - qa)) * cc ^ 2)).fun_div (hasDerivAt_id' _) (by positivity)
  rw [hder1.deriv, hder2.deriv, hder3.deriv]
  grind

end DoubleWellParametersOfAmmoniaInversion
